import Mathlib

/-!
# Super-lateral growth from seeds in a laser-melted film

In a laser-melted thin film, grains grow sideways at a common speed from independent, uniformly distributed point seeds until they meet or the remaining melt nucleates. nn is the number of seeds per unit area, and Xs is the growth length, the radius of an unobstructed grain. With u = π·nn·Xs², the large-film mean crystallised fraction is 1 − exp(−u) and the mean grain area is π·Xs²·(1 − exp(−u))/u; these expressions are taken as given. a1, a2, a3 are the areas of three grains.

The melt has a uniform temperature, equal to the melting temperature Ms at time t = 0, and cools to a substrate held at temperature Ts. Cc is the melt's heat capacity per unit area and hh the conductance per unit area to the substrate, both constant. Latent heat is assumed not to enter the melt's heat balance.
-/

open Real

namespace SuperLateralGrowthFromSeedsIn

/-- At fixed seed density, the derivative of the crystallised fraction 1 − exp(−π·nn·Xs²) with respect to the growth length Xs is 2π·nn·Xs·exp(−π·nn·Xs²). -/
theorem deriv_crystallised_fraction_wrt_growth_length (nn Xs : ℝ) (hnn : 0 < nn) (hXs : 0 < Xs) :
    deriv (fun Xs ↦ 1 - exp ((-π) * nn * Xs ^ 2)) Xs = 2 * π * nn * Xs * exp ((-π) * nn * Xs ^ 2) := by
  have hder : HasDerivAt (fun Xs ↦ 1 - exp ((-π) * nn * Xs ^ 2)) _ Xs :=
    (((hasDerivAt_id' _).fun_pow 2).const_mul ((-π) * nn)).exp.const_sub 1
  rw [hder.deriv]
  ring

/-- For three grains, the area-weighted mean area equals the mean area by number plus the variance of the areas divided by that mean. -/
theorem area_weighted_mean_of_three_grains_eq_mean_add_variance_div_mean (a1 a2 a3 : ℝ) (ha1 : 0 < a1) (ha2 : 0 < a2) (ha3 : 0 < a3) :
    (a1 ^ 2 + a2 ^ 2 + a3 ^ 2) / (a1 + a2 + a3) = (a1 + a2 + a3) / 3 + ((a1 - (a1 + a2 + a3) / 3) ^ 2 + (a2 - (a1 + a2 + a3) / 3) ^ 2 + (a3 - (a1 + a2 + a3) / 3) ^ 2) / 3 / ((a1 + a2 + a3) / 3) := by
  field_simp
  ring

/-- For u > 0, the factor (1 − exp(−u))/u, the mean grain area relative to the area of an unobstructed grain, has derivative ((1 + u)·exp(−u) − 1)/u² with respect to u. -/
theorem deriv_mean_grain_area_factor (u : ℝ) (hu : 0 < u) :
    deriv (fun u ↦ (1 - exp (-u)) / u) u = ((1 + u) * exp (-u) - 1) / u ^ 2 := by
  have hder : HasDerivAt (fun u ↦ (1 - exp (-u)) / u) _ u :=
    ((hasDerivAt_id' _).fun_neg.exp.const_sub 1).fun_div (hasDerivAt_id' _) (by positivity)
  rw [hder.deriv]
  ring

/-- For t > 0, the melt temperature T(t) = Ts + (Ms − Ts)·exp(−hh·t/Cc) satisfies the heat balance Cc·dT/dt = −hh·(T − Ts). -/
theorem exponential_cooling_satisfies_heat_balance (Ts t Cc hh Ms : ℝ) (hTs : 0 < Ts) (ht : 0 < t) (hCc : 0 < Cc) (hhh : 0 < hh)
    (hMs : 0 < Ms) :
    Cc * deriv (fun t ↦ Ts + (Ms - Ts) * exp ((-hh) * t / Cc)) t = (-hh) * (Ts + (Ms - Ts) * exp ((-hh) * t / Cc) - Ts) := by
  have hder : HasDerivAt (fun t ↦ Ts + (Ms - Ts) * exp ((-hh) * t / Cc)) _ t :=
    ((((hasDerivAt_id' _).const_mul (-hh)).div_const Cc).exp.const_mul (Ms - Ts)).const_add Ts
  rw [hder.deriv]
  field_simp
  ring

end SuperLateralGrowthFromSeedsIn
